import Mathlib

/-!
# Light velocity between plates and in a photon bath: two algebraic steps

A weak probe wave crosses a vacuum with Lagrangian (E² − B²)/2 + c₁(E² − B²)² + c₂(E·B)², in Heaviside–Lorentz units with ħ = c = k_B = 1. Put C = 4c₁ + c₂. To first order, the polarisation-averaged shift of its phase velocity is −(C/2)⟨Q²⟩, where Q = E − n(n·E) + n × B and n is the direction of travel. Ex, Ey, Ez and Bx, By, Bz are the components of the background fields; EE and BB stand for E² and B².

Between ideal conducting plates with gap Ls, at zero temperature, the shift along the normal is C·π²/(360 Ls⁴). In an unbounded photon bath at temperature Ts it is −C·2π²Ts⁴/45. These expressions are taken as given; the theorems prove algebraic identities about Q² and the two shifts.
-/

open Real

namespace LightVelocityBetweenPlatesAndIn

/-- For a probe travelling along z, the squared length of Q = (Ex − By, Ey + Bx, 0) equals E² + B² − Ez² − Bz² − 2(E × B)_z. -/
theorem q_squared_for_probe_along_z (Ex Ey Ez Bx By Bz BB EE : ℝ) (eBB : BB = Bx ^ 2 + By ^ 2 + Bz ^ 2)
    (eEE : EE = Ex ^ 2 + Ey ^ 2 + Ez ^ 2) :
    (Ex - By) ^ 2 + (Ey + Bx) ^ 2 = EE + BB - Ez ^ 2 - Bz ^ 2 - 2 * (Ex * By - Ey * Bx) := by
  subst eEE eBB
  ring

/-- For positive gap Ls and temperature Ts, the ratio of 2π²Ts⁴/45 to π²/(360 Ls⁴) is (2 Ls Ts)⁴. This is the magnitude of the ratio of the bath's velocity shift to the plates' shift along the normal, with the common factor C cancelled. -/
theorem bath_to_plate_shift_magnitude_ratio (Ls Ts : ℝ) (hLs : 0 < Ls) (hTs : 0 < Ts) :
    2 * π ^ 2 * Ts ^ 4 / 45 / (π ^ 2 / (360 * Ls ^ 4)) = (2 * Ls * Ts) ^ 4 := by
  field_simp
  ring

end LightVelocityBetweenPlatesAndIn
